import Mathlib

/-!
# Geometric Brownian motion: steps towards the solution and its moments

Geometric Brownian motion X(t) obeys the Itô equation dX = μX dt + σX dW, where W is a standard Wiener process. The constant mu is the drift coefficient μ, sg > 0 is the constant noise amplitude σ, x0 > 0 is the fixed initial value, and t > 0 is the time. The drift of ln(X/x0) is lam = mu − sg²/2. The variable w is a value of W(t), whose Gaussian density is proportional to exp(−w²/(2t)), and fsol = x0·exp(lam·t + sg·w) is the solution X(t) at W(t) = w. The real number n is the order of the moment ⟨Xⁿ⟩, an average over the noise that requires the Gaussian average of exp(n·sg·w). The theorems are calculus and algebra steps used in checking the solution and computing its moments.
-/

open Real

namespace GeometricBrownianMotionStepsTowardsThe

/-- At fixed time, the derivative of x0·exp((mu − sg²/2)·t + sg·w) with respect to the Wiener value w equals the noise amplitude sg times the function's own value fsol. -/
theorem solution_deriv_wrt_wiener_value (x0 t sg mu w lam fsol : ℝ) (hx0 : 0 < x0) (ht : 0 < t) (hsg : 0 < sg)
    (elam : lam = mu - sg ^ 2 / 2) (efsol : fsol = x0 * exp (lam * t + sg * w)) :
    deriv (fun w ↦ x0 * exp ((mu - sg ^ 2 / 2) * t + sg * w)) w = sg * fsol := by
  subst efsol elam
  have hder : HasDerivAt (fun w ↦ x0 * exp ((mu - sg ^ 2 / 2) * t + sg * w)) _ w :=
    (((hasDerivAt_id' _).const_mul sg).const_add ((mu - sg ^ 2 / 2) * t)).exp.const_mul x0
  rw [hder.deriv]
  ring

/-- The exponent n·sg·w − w²/(2t) of the Gaussian weighted by exp(n·sg·w) equals the w-independent term n²·sg²·t/2 plus the exponent of a Gaussian of variance t centred on n·sg·t. -/
theorem complete_square_in_moment_exponent (t sg w n : ℝ) (ht : 0 < t) (hsg : 0 < sg) :
    n * sg * w - w ^ 2 / (2 * t) = n ^ 2 * sg ^ 2 * t / 2 - (w - n * sg * t) ^ 2 / (2 * t) := by
  field_simp
  ring

/-- With lam = mu − sg²/2, the expression n·lam + n²·sg²/2 for the growth rate of the nth moment equals n·mu + n(n − 1)·sg²/2. -/
theorem moment_growth_rate_in_terms_of_drift (sg mu n lam : ℝ) (hsg : 0 < sg) (elam : lam = mu - sg ^ 2 / 2) :
    n * lam + n ^ 2 * sg ^ 2 / 2 = n * mu + n * (n - 1) * sg ^ 2 / 2 := by
  subst elam
  ring

end GeometricBrownianMotionStepsTowardsThe
